import Mathlib

/-!
# Radial HF etching of a sacrificial oxide layer: concentration profile and release time

HF enters through a circular hole of radius b and etches an oxide layer sideways between an inert floor and roof. The cylindrical front starts at the hole edge and moves at speed kk times the local HF concentration. Removing unit oxide volume consumes bb moles of HF. Radial diffusion, with diffusivity dd, is quasi-steady. The concentration at the hole edge is held at cc.

The undercut is g, the front radius is fr = b + g, and lsym = dd/(bb·kk) is a length. The theorems take these expressions as given:

Concentration at radius q: cc·[1 − fr·ln(q/b)/(lsym + fr·ln(fr/b))].

Concentration at the front: csym = cc/(1 + fr·ln(fr/b)/lsym).

Release time of a cavity of radius rr, multiplied by the initial front speed kk·cc: rr − b + [rr²·ln(rr/b)/2 − (rr² − b²)/4]/lsym.
-/

open Real

namespace RadialHfEtchingOfASacrificial

/-- At the hole edge, radius b, the logarithmic HF concentration profile takes the value cc. -/
theorem profile_at_hole_edge_eq_supply_concentration (b g kk bb dd cc : ℝ) (hb : 0 < b) (hg : 0 < g) (hkk : 0 < kk) (hbb : 0 < bb)
    (hdd : 0 < dd) (hcc : 0 < cc) (hne : dd / (bb * kk) + (b + g) * log ((b + g) / b) ≠ 0) :
    cc * (1 - (b + g) * log (b / b) / (dd / (bb * kk) + (b + g) * log ((b + g) / b))) = cc := by
  norm_num

/-- For the logarithmic profile, the diffusive HF flux at the front, −dd times the radial derivative of the concentration at fr, equals the first-order consumption rate per unit area, bb·kk·csym. -/
theorem diffusive_flux_at_front_eq_consumption (b g kk bb dd cc fr lsym csym : ℝ) (hb : 0 < b) (hg : 0 < g) (hkk : 0 < kk)
    (hbb : 0 < bb) (hdd : 0 < dd) (hcc : 0 < cc) (hne : 1 + fr * log (fr / b) / lsym ≠ 0)
    (hne1 : dd / (bb * kk) + (b + g) * log ((b + g) / b) ≠ 0) (efr : fr = b + g)
    (elsym : lsym = dd / (bb * kk)) (ecsym : csym = cc / (1 + fr * log (fr / b) / lsym)) :
    (-dd) * deriv (fun q ↦ cc * (1 - (b + g) * log (q / b) / (dd / (bb * kk) + (b + g) * log ((b + g) / b)))) fr = bb * kk * csym := by
  subst ecsym elsym efr
  have hder : HasDerivAt (fun q ↦ cc * (1 - (b + g) * log (q / b) / (dd / (bb * kk) + (b + g) * log ((b + g) / b)))) _ (b + g) :=
    ((((((hasDerivAt_id' _).div_const b).log (by positivity)).const_mul (b + g)).div_const (dd / (bb * kk) + (b + g) * log ((b + g) / b))).const_sub 1).const_mul cc
  rw [hder.deriv]
  field_simp

/-- At fixed cavity radius rr, the expression for kk·cc times the release time has derivative −1 − (rr² − b²)/(2·b·lsym) with respect to the hole radius b. -/
theorem scaled_release_time_deriv_hole_radius (b kk bb dd rr lsym : ℝ) (hb : 0 < b) (hkk : 0 < kk) (hbb : 0 < bb) (hdd : 0 < dd)
    (hrr : 0 < rr) (elsym : lsym = dd / (bb * kk)) :
    deriv (fun b ↦ rr - b + (rr ^ 2 * log (rr / b) / 2 - (rr ^ 2 - b ^ 2) / 4) / (dd / (bb * kk))) b = (-1) - (rr ^ 2 - b ^ 2) / (2 * b * lsym) := by
  subst elsym
  have hder : HasDerivAt (fun b ↦ rr - b + (rr ^ 2 * log (rr / b) / 2 - (rr ^ 2 - b ^ 2) / 4) / (dd / (bb * kk))) _ b :=
    ((hasDerivAt_id' _).const_sub rr).fun_add (((((((hasDerivAt_const _ rr).fun_div (hasDerivAt_id' _) (by positivity)).log (by positivity)).const_mul (rr ^ 2)).div_const 2).fun_sub ((((hasDerivAt_id' _).fun_pow 2).const_sub (rr ^ 2)).div_const 4)).div_const (dd / (bb * kk)))
  rw [hder.deriv]
  field_simp
  ring

end RadialHfEtchingOfASacrificial
